import Mathlib

/-!
# Widths of 4dᴺ → 4dᴺ⁻¹4f transition arrays: occupation averages and rounding errors

An array 4dᴺ → 4dᴺ⁻¹4f has a width: the standard deviation of its transition energy, weighted by electric dipole line strength. The radial integrals are the same for all N, and the 4f spin-orbit constant is zero. The squared width is then a spin-orbit variance independent of N plus a Coulomb variance proportional to (N − 1)(10 − N).

In occupation_average_difference, n is the number N of 4d electrons in the lower configuration. After one of them is removed, n − 1 electrons are distributed over the nine other 4d spin orbitals, with all determinants weighted equally.

In the other two theorems, y is the width at N = 4 and q is the largest rounding error of a width. The symbol x is the width at N = 1 in squared_width_difference_shift and the width at N = 8 in spin_orbit_variance_shift.
-/

open Real

namespace WidthsOfDDFTransition

/-- The mean occupation of one spin orbital, (n − 1)/9, minus the mean joint occupation of two different ones, (n − 1)(n − 2)/72, equals (n − 1)(10 − n)/72. -/
theorem occupation_average_difference (n : ℝ) (hn : 0 < n) :
    (n - 1) / 9 - (n - 1) * (n - 2) / 72 = (n - 1) * (10 - n) / 72 := by
  ring

/-- If the width at N = 4 is raised by q and the width at N = 1 is lowered by q, the difference of their squares increases by exactly 2q(x + y). -/
theorem squared_width_difference_shift (x y q : ℝ) (hx : 0 < x) (hy : 0 < y) (hq : 0 < q) :
    (y + q) ^ 2 - (x - q) ^ 2 = y ^ 2 - x ^ 2 + 2 * q * (x + y) := by
  ring

/-- If the width at N = 8 is raised by q and the width at N = 4 is lowered by q, the spin-orbit variance computed from them as (9x² − 7y²)/2 increases by exactly q(9x + 7y) + q². -/
theorem spin_orbit_variance_shift (x y q : ℝ) (hx : 0 < x) (hy : 0 < y) (hq : 0 < q) :
    (9 * (x + q) ^ 2 - 7 * (y - q) ^ 2) / 2 = (9 * x ^ 2 - 7 * y ^ 2) / 2 + q * (9 * x + 7 * y) + q ^ 2 := by
  ring

end WidthsOfDDFTransition
